import Mathlib

/-!
# Dipole layers and Fermi-level pinning in a gate stack at flat band

A metal/dielectric/silicon stack is modelled as one-dimensional, with linear dielectrics and no volume charge. Distances are equivalent oxide thicknesses (EOT), and eo is the permittivity of SiO₂. By Gauss's law, a sheet charge Q per area at distance ℓ from the gate contributes −Qℓ/eo to the flat-band voltage. A dipole layer consists of a sheet +qd at distance ell and a sheet −qd at distance ell + lam.

The effective work function is the metal's vacuum work function Pm plus the elementary charge e times the total dipole potential step, counted positive toward the gate. Fermi-level pinning is modelled as a step (1 − Sp)(Pz − Pm)/e at the metal contact, where Sp is the pinning factor and Pz the depth of the neutrality level below vacuum. Dint is the energy eΔ_int, where Δ_int is the sum of the remaining dipole steps.
-/

open Real

namespace DipoleLayersAndFermiLevelPinning

/-- The contributions of the two sheets of a dipole layer to the flat-band voltage add up to qd·lam/eo, independent of the layer's distance ell from the gate. -/
theorem dipole_voltage_shift_independent_of_position (eo ell lam qd : ℝ) (heo : 0 < eo) (hell : 0 < ell) (hlam : 0 < lam) (hqd : 0 < qd) :
    (-(qd * ell - qd * (ell + lam))) / eo = qd * lam / eo := by
  ring

/-- With the pinning step included, the effective work function equals the metal work function weighted by Sp, plus the neutrality-level depth weighted by 1 − Sp, plus the remaining dipole energy Dint. -/
theorem pinned_effective_work_function_as_weighted_sum (Dint Pm Pz Sp : ℝ) (hPm : 0 < Pm) (hPz : 0 < Pz) (hSp : 0 < Sp) :
    Pm + (1 - Sp) * (Pz - Pm) + Dint = Sp * Pm + (1 - Sp) * Pz + Dint := by
  ring

/-- At fixed Sp, Pz and Dint, the derivative of the effective work function with respect to the metal work function Pm equals the pinning factor Sp. -/
theorem effective_work_function_slope_eq_pinning_factor (Dint Pm Pz Sp : ℝ) (hPm : 0 < Pm) (hPz : 0 < Pz) (hSp : 0 < Sp) :
    deriv (fun Pm ↦ Pm + (1 - Sp) * (Pz - Pm) + Dint) Pm = Sp := by
  have hder : HasDerivAt (fun Pm ↦ Pm + (1 - Sp) * (Pz - Pm) + Dint) _ Pm :=
    ((hasDerivAt_id' _).fun_add (((hasDerivAt_id' _).const_sub Pz).const_mul (1 - Sp))).add_const Dint
  rw [hder.deriv]
  ring

end DipoleLayersAndFermiLevelPinning
